import Mathlib

/-!
# Current and potential in a trace over a solder bump with a pancake void

A Cu trace of sheet resistance rs and width w ends on a solder bump. The coordinate x runs along the trace, and the contact, also of width w, extends from x = 0, where a steady current enters, to x = Ls. An insulating void spans the full width from the entry edge, leaving a conducting strip of length bb at the far end. The trace is ohmic, and its potential depends on x alone. The bump is at zero potential. The interface is uniform and ohmic and carries no current along x. With lam the transfer length, its specific contact resistance is rc = rs·lam².

On the strip, the trace current and potential per unit entering current are

I(x) = sinh((Ls − x)/lam)/sinh(bb/lam),
V(x) = (rs·lam/w)·cosh((Ls − x)/lam)/sinh(bb/lam).

The theorems take x, w, Ls, bb, lam and rs to be positive.
-/

open Real

namespace CurrentAndPotentialInATrace

/-- The profiles V and I satisfy Ohm's law along the trace: dV/dx = −(rs/w)·I. -/
theorem profiles_satisfy_ohms_law_along_trace (x w Ls bb lam rs : ℝ) (hx : 0 < x) (hw : 0 < w) (hLs : 0 < Ls) (hbb : 0 < bb)
    (hlam : 0 < lam) (hrs : 0 < rs) :
    deriv (fun x ↦ rs * lam / w * cosh ((Ls - x) / lam) / sinh (bb / lam)) x = (-(rs / w)) * sinh ((Ls - x) / lam) / sinh (bb / lam) := by
  have hder : HasDerivAt (fun x ↦ rs * lam / w * cosh ((Ls - x) / lam) / sinh (bb / lam)) _ x :=
    ((((hasDerivAt_id' _).const_sub Ls).div_const lam).cosh.const_mul (rs * lam / w)).div_const (sinh (bb / lam))
  rw [hder.deriv]
  field_simp

/-- The profiles I and V satisfy the equation for the loss of current through the interface: dI/dx = −(w/rc)·V, with rc = rs·lam². -/
theorem profiles_satisfy_current_loss_through_interface (x w Ls bb lam rs : ℝ) (hx : 0 < x) (hw : 0 < w) (hLs : 0 < Ls) (hbb : 0 < bb)
    (hlam : 0 < lam) (hrs : 0 < rs) :
    deriv (fun x ↦ sinh ((Ls - x) / lam) / sinh (bb / lam)) x = (-(w / (rs * lam ^ 2))) * (rs * lam / w) * cosh ((Ls - x) / lam) / sinh (bb / lam) := by
  have hder : HasDerivAt (fun x ↦ sinh ((Ls - x) / lam) / sinh (bb / lam)) _ x :=
    (((hasDerivAt_id' _).const_sub Ls).div_const lam).sinh.div_const (sinh (bb / lam))
  rw [hder.deriv]
  field_simp

end CurrentAndPotentialInATrace
